import Mathlib

/-!
# Tracer pressure and pumping time constant in a vacuum leak test

A leak on an evacuated volume is sprayed with tracer gas, while a pump draws gas from the volume through a tube. The gas is well mixed and at constant temperature, the walls neither take up nor release tracer, and the gas content of the tube is neglected. Flow through the tube is quasi-steady.

The time since the start of the spray is t, the volume is vv, and qq is the constant tracer leak rate as a throughput (pressure × volume / time). The constant effective pumping speed at the outlet of the volume is ss. The tube has conductance cc, the pump at its far end has speed sp, and pp is the tracer partial pressure in the volume, with background subtracted.
-/

open Real

namespace TracerPressureAndPumpingTimeConstant

/-- The tracer pressure (qq/ss)·(1 − exp(−ss·t/vv)) satisfies the tracer balance: the volume times the time derivative of the pressure equals the leak rate minus the throughput pumped away. -/
theorem tracer_pressure_satisfies_balance (t vv ss qq : ℝ) (ht : 0 < t) (hvv : 0 < vv) (hss : 0 < ss) (hqq : 0 < qq) :
    vv * deriv (fun t ↦ qq / ss * (1 - exp ((-ss) * t / vv))) t = qq - ss * (qq / ss * (1 - exp ((-ss) * t / vv))) := by
  have hder : HasDerivAt (fun t ↦ qq / ss * (1 - exp ((-ss) * t / vv))) _ t :=
    ((((hasDerivAt_id' _).const_mul (-ss)).div_const vv).exp.const_sub 1).const_mul (qq / ss)
  rw [hder.deriv]
  field_simp
  ring

/-- With a tracer pressure of cc·pp/(cc + sp) at the pump, the throughput of the tube equals the effective speed cc·sp/(cc + sp) times the pressure in the volume. -/
theorem tube_throughput_eq_effective_speed_mul_pressure (cc pp sp : ℝ) (hcc : 0 < cc) (hpp : 0 < pp) (hsp : 0 < sp) :
    cc * (pp - cc * pp / (cc + sp)) = cc * sp / (cc + sp) * pp := by
  field_simp
  ring

/-- The volume divided by the effective speed cc·sp/(cc + sp) is the sum of a tube contribution vv/cc and a pump contribution vv/sp. -/
theorem time_constant_eq_tube_add_pump (vv cc sp : ℝ) (hvv : 0 < vv) (hcc : 0 < cc) (hsp : 0 < sp) :
    vv / (cc * sp / (cc + sp)) = vv / cc + vv / sp := by
  field_simp
  ring

end TracerPressureAndPumpingTimeConstant
